import Mathlib

/-!
# Phase estimation in a lossy interferometer: the Fisher information bound, coherent light and squeezed light

A phase difference φ is measured in a two-arm interferometer. Both arms have transmission et (0 < et < 1), and ep = (1 − et)/et. Nn is the total mean photon number before loss, and V the input variance of the photon-number difference between the arms.

The following are premises. Each real k labels a Kraus representation of the lossy phase shift and gives the bound F ≤ k²V + (1 − k)²Nn/ep on the Fisher information F. A locally unbiased estimator has phase variance δφ² ≥ 1/F. Coherent light has V = Nn and shot-noise variance 1/(et·Nn). With coherent light in one port and squeezed vacuum in the other, dark-port homodyne detection at φ = 0 gives δφ² = 4(1 + ep·x)/((4Nn + 2)x − x² − 1). Here x = e^(2r) for squeezing parameter r, and Nn includes the squeezed photons.
-/

open Real

namespace PhaseEstimationInALossyInterferometer

/-- For positive Nn, V and ep, the Fisher information bound k²V + (1 − k)²Nn/ep equals (V + Nn/ep) times the square of k − Nn/(Nn + ep·V), plus the k-independent term 1/(1/V + ep/Nn). -/
theorem fisher_bound_complete_square (k Nn V ep : ℝ) (hNn : 0 < Nn) (hV : 0 < V) (hep : 0 < ep) :
    k ^ 2 * V + (1 - k) ^ 2 * Nn / ep = (V + Nn / ep) * (k - Nn / (Nn + ep * V)) ^ 2 + 1 / (1 / V + ep / Nn) := by
  field_simp
  ring

/-- With V = Nn, as for coherent light, and ep = (1 − et)/et, the phase-variance bound 1/V + ep/Nn equals the shot-noise variance 1/(et·Nn). -/
theorem variance_bound_at_coherent_light_eq_shot_noise (et Nn : ℝ) (het : 0 < et) (hNn : 0 < Nn) :
    1 / Nn + (1 - et) / (et * Nn) = 1 / (et * Nn) := by
  field_simp
  ring

/-- At fixed Nn and ep, the derivative with respect to the squeezing factor x of the homodyne phase variance for squeezed plus coherent light is 4(ep·x² + 2x − (4Nn + 2) − ep)/((4Nn + 2)x − x² − 1)², where the denominator is nonzero. -/
theorem deriv_homodyne_phase_variance_wrt_squeezing_factor (x Nn ep : ℝ) (hx : 0 < x) (hNn : 0 < Nn) (hep : 0 < ep)
    (hne : (4 * Nn + 2) * x - x ^ 2 - 1 ≠ 0) (hne1 : ((4 * Nn + 2) * x - x ^ 2 - 1) ^ 2 ≠ 0) :
    deriv (fun x ↦ 4 * (1 + ep * x) / ((4 * Nn + 2) * x - x ^ 2 - 1)) x = 4 * (ep * x ^ 2 + 2 * x - (4 * Nn + 2) - ep) / ((4 * Nn + 2) * x - x ^ 2 - 1) ^ 2 := by
  have hder : HasDerivAt (fun x ↦ 4 * (1 + ep * x) / ((4 * Nn + 2) * x - x ^ 2 - 1)) _ x :=
    ((((hasDerivAt_id' _).const_mul ep).const_add 1).const_mul 4).fun_div ((((hasDerivAt_id' _).const_mul (4 * Nn + 2)).fun_sub ((hasDerivAt_id' _).fun_pow 2)).sub_const 1) hne
  rw [hder.deriv]
  ring

end PhaseEstimationInALossyInterferometer
